import Mathlib

/-!
# Effective permittivity of a dielectric with spherical pores or a series air gap

All permittivities are relative and real; k is that of the solid, and pores and air gap have permittivity 1.

Spherical pore: a pore of radius a lies in a concentric solid shell of outer radius b, with q = a/b. The surrounding medium has permittivity ks = k·Num/Den, where Num and Den are the expressions given in the theorems. The scaled potential, whose gradient has magnitude 1 outside, is Ac·r·cos θ in the pore, (Bc·r + Cc·a³/r²)·cos θ in the shell and r·cos θ outside, up to a common additive constant.

Series stack: a solid film of thickness hf and an air gap of thickness hg lie in series between capacitor plates. The effective permittivity of the stack is kser = k(hf + hg)/(hf + k·hg).
-/

open Real

namespace EffectivePermittivityOfADielectricWith

/-- With the given coefficients, the potentials of the pore and the shell agree at the pore surface r = a. -/
theorem potential_continuous_at_pore_surface (k q Den Ac Bc Cc : ℝ) (hk : 0 < k) (hq : 0 < q) (hne : Den ≠ 0)
    (eDen : Den = 2 * k + 1 + q ^ 3 * (k - 1)) (eAc : Ac = 3 * k / Den)
    (eBc : Bc = (2 * k + 1) / Den) (eCc : Cc = (k - 1) / Den) :
    Bc + Cc = Ac := by
  subst eCc eBc eAc eDen
  ring

/-- With the given coefficients, the normal component of permittivity times potential gradient is continuous at the pore surface r = a. -/
theorem normal_flux_continuous_at_pore_surface (k q Den Ac Bc Cc : ℝ) (hk : 0 < k) (hq : 0 < q) (hne : Den ≠ 0)
    (eDen : Den = 2 * k + 1 + q ^ 3 * (k - 1)) (eAc : Ac = 3 * k / Den)
    (eBc : Bc = (2 * k + 1) / Den) (eCc : Cc = (k - 1) / Den) :
    k * (Bc - 2 * Cc) = Ac := by
  subst eCc eBc eAc eDen
  ring

/-- With the given coefficients, the potential of the shell agrees with that of the uniform outside field at r = b. -/
theorem potential_continuous_at_outer_shell_surface (k q Den Bc Cc : ℝ) (hk : 0 < k) (hq : 0 < q) (hne : Den ≠ 0)
    (eDen : Den = 2 * k + 1 + q ^ 3 * (k - 1)) (eBc : Bc = (2 * k + 1) / Den)
    (eCc : Cc = (k - 1) / Den) :
    Bc + q ^ 3 * Cc = 1 := by
  subst eCc eBc eDen
  field_simp

/-- With the given coefficients and a surrounding medium of permittivity ks, the normal component of permittivity times potential gradient is continuous at r = b. -/
theorem normal_flux_continuous_at_outer_shell_surface (k q Den Bc Cc Num ks : ℝ) (hk : 0 < k) (hq : 0 < q) (hne : Den ≠ 0)
    (eDen : Den = 2 * k + 1 + q ^ 3 * (k - 1)) (eBc : Bc = (2 * k + 1) / Den)
    (eCc : Cc = (k - 1) / Den) (eNum : Num = 2 * k + 1 - 2 * q ^ 3 * (k - 1))
    (eks : ks = k * Num / Den) :
    k * (Bc - 2 * q ^ 3 * Cc) = ks := by
  subst eks eNum eCc eBc eDen
  ring

/-- The derivative of the stack's effective permittivity with respect to the film permittivity k, at fixed thicknesses, is hf(hf + hg)/(hf + k·hg)². -/
theorem deriv_series_permittivity_wrt_film_permittivity (k hf hg : ℝ) (hk : 0 < k) (hhf : 0 < hf) (hhg : 0 < hg) :
    deriv (fun k ↦ k * (hf + hg) / (hf + k * hg)) k = hf * (hf + hg) / (hf + k * hg) ^ 2 := by
  have hder : HasDerivAt (fun k ↦ k * (hf + hg) / (hf + k * hg)) _ k :=
    ((hasDerivAt_id' _).mul_const (hf + hg)).fun_div (((hasDerivAt_id' _).mul_const hg).const_add hf) (by positivity)
  rw [hder.deriv]
  ring

/-- The logarithmic derivative of the stack's effective permittivity with respect to the film permittivity, (k/kser)·dkser/dk, equals hf/(hf + k·hg). -/
theorem log_deriv_series_permittivity_wrt_film_permittivity (k hf hg kser : ℝ) (hk : 0 < k) (hhf : 0 < hf) (hhg : 0 < hg)
    (ekser : kser = k * (hf + hg) / (hf + k * hg)) :
    k * deriv (fun k ↦ k * (hf + hg) / (hf + k * hg)) k / kser = hf / (hf + k * hg) := by
  subst ekser
  have hder : HasDerivAt (fun k ↦ k * (hf + hg) / (hf + k * hg)) _ k :=
    ((hasDerivAt_id' _).mul_const (hf + hg)).fun_div (((hasDerivAt_id' _).mul_const hg).const_add hf) (by positivity)
  rw [hder.deriv]
  field_simp
  ring

end EffectivePermittivityOfADielectricWith
